import Mathlib

/-!
# Band mass in Bernal graphene: first-order corrections

Without trigonal warping, Bernal graphene splits into two-band blocks, each with a layer-adjacency eigenvalue Γ. The band starting at the off-axis site energy has mass m₀(|U|/γ₀)/(1 − γ₄Γ/γ₀)² in magnitude, where U = Δ + γ₁Γ + βΓ²/2 is the on-axis minus the off-axis energy. Here γ₀ and γ₄ set the coupling between on-axis and off-axis sites within a layer and in adjacent layers, γ₁ couples adjacent on-axis sites, and m₀ is a fixed mass unit.

In the first theorem, with G = |Γ| > 0, dl = (Δ + βG²/2)/(γ₁G) and nu = γ₄G/γ₀. The mass is in units of m₀γ₁G/γ₀; t = 1 gives Γ > 0, and t = −1 gives Γ < 0 if dl < 1.

In the second, w = Γ, c1 = γ₁/γ₀, c4 = γ₄/γ₀, cD = Δ/γ₀ and cb = β/γ₀. The mass is in units of m₀, near Γ = 0.
-/

open Real

namespace BandMassInBernalGrapheneFirst

/-- When dl and nu are multiplied by a common factor t, the scaled mass (1 + t·dl)/(1 − t·nu)² has the slope dl + 2·nu in t at t = 0. -/
theorem mass_slope_in_common_scale_of_dl_and_nu (dl nu : ℝ) (hdl : 0 < dl) (hnu : 0 < nu) (hne : (1 - 0 * nu) ^ 2 ≠ 0) :
    deriv (fun t ↦ (1 + t * dl) / (1 - t * nu) ^ 2) 0 = dl + 2 * nu := by
  have hder : HasDerivAt (fun t ↦ (1 + t * dl) / (1 - t * nu) ^ 2) _ 0 :=
    (((hasDerivAt_id' _).mul_const dl).const_add 1).fun_div ((((hasDerivAt_id' _).mul_const nu).const_sub 1).fun_pow 2) (by positivity)
  rw [hder.deriv]
  ring

/-- The derivative of the scaled mass with respect to the layer eigenvalue w, taken at w = 0, is c1 + 2·c4·cD. -/
theorem mass_slope_in_layer_eigenvalue_at_zero (c1 c4 cD cb : ℝ) (hc1 : 0 < c1) (hc4 : 0 < c4) (hcD : 0 < cD) (hcb : 0 < cb)
    (hne : (1 - c4 * 0) ^ 2 ≠ 0) :
    deriv (fun w ↦ (cD + c1 * w + cb * w ^ 2 / 2) / (1 - c4 * w) ^ 2) 0 = c1 + 2 * c4 * cD := by
  have hder : HasDerivAt (fun w ↦ (cD + c1 * w + cb * w ^ 2 / 2) / (1 - c4 * w) ^ 2) _ 0 :=
    ((((hasDerivAt_id' _).const_mul c1).const_add cD).fun_add ((((hasDerivAt_id' _).fun_pow 2).const_mul cb).div_const 2)).fun_div ((((hasDerivAt_id' _).const_mul c4).const_sub 1).fun_pow 2) (by positivity)
  rw [hder.deriv]
  ring

end BandMassInBernalGrapheneFirst
